import Mathlib

/-!
# Rare-earth anisotropy constants and Stevens averages

A rare-earth ion stays in its ground multiplet with total angular momentum jj, in units of ħ. A dominant exchange field aligns this angular momentum along a direction at angle θ from the crystal's c axis, and the crystal field acts to first order. The energy per ion, averaged over the azimuth, is E(θ) = E(0) + k1 sin²θ + k2 sin⁴θ + k3 sin⁶θ, with the anisotropy constants k1, k2 and k3. The symbols a2, a4 and a6 are the products B₂₀⟨O₂₀⟩, B₄₀⟨O₄₀⟩ and B₆₀⟨O₆₀⟩ of the axial crystal-field parameters and the averages of the Stevens operators, taken with the operator's axis along the exchange direction. At zero temperature the ion occupies the state whose projection on this direction is jj.
-/

open Real

namespace RareEarthAnisotropyConstantsAndStevens

/-- If K₂ and K₃ are the given combinations of the fourth- and sixth-order crystal-field terms, the fourth-order term equals (8/35)(K₂ + (18/11)K₃). -/
theorem fourth_order_crystal_field_term_from_anisotropy_constants (a4 a6 k2 k3 : ℝ) (ek2 : k2 = 35 / 8 * a4 + 189 / 8 * a6) (ek3 : k3 = (-231) / 16 * a6) :
    8 / 35 * (k2 + 18 / 11 * k3) = a4 := by
  subst ek3 ek2
  ring

/-- If K₁, K₂ and K₃ are the given combinations of the three axial crystal-field terms, the second-order term equals −(2/3)[K₁ + (8/7)(K₂ + K₃)]. -/
theorem second_order_crystal_field_term_from_anisotropy_constants (a2 a4 a6 k1 k2 k3 : ℝ) (ek1 : k1 = (-3) / 2 * a2 - 5 * a4 - 21 / 2 * a6)
    (ek2 : k2 = 35 / 8 * a4 + 189 / 8 * a6) (ek3 : k3 = (-231) / 16 * a6) :
    (-2) / 3 * (k1 + 8 / 7 * (k2 + k3)) = a2 := by
  subst ek3 ek2 ek1
  ring

end RareEarthAnisotropyConstantsAndStevens
